import Mathlib

/-!
# Heat capacities and adiabatic gradient of partly ionised hydrogen

Hydrogen is modelled as a neutral ideal-gas mixture of ground-state atoms, protons and electrons in Saha equilibrium, y²/(1−y) = (v/λ³)exp(−uu). Here y is the degree of ionisation, v the volume per nucleus, λ the reduced-mass thermal wavelength, and uu = I/kT the binding energy over the thermal energy. PhiG = 5/2+uu is the ionisation enthalpy over kT, and aG = y(1−y). Ph and aa are PhiG and aG treated as independent variables.

With temperature T, pressure P and entropy S, the model's formulas for these quantities are taken as premises: the heat capacities per nucleus cPG (constant pressure) and cVG (constant volume), in units of Boltzmann's constant k; the adiabatic gradient gradG = (∂lnT/∂lnP)_S; the adiabatic exponent GamG = −(∂lnP/∂lnv)_S; mayerG = −(T/k)[(∂v/∂T)_P]²/(∂v/∂P)_T; and slopeG = (∂y/∂lnP)_S.
-/

open Real

namespace HeatCapacitiesAndAdiabaticGradientOf

/-- The logarithm of the Saha ratio y²/(1 − y) has the derivative (2 − y)/aG with respect to the degree of ionisation y. -/
theorem deriv_log_saha_ratio (y aG : ℝ) (hy : 0 < y) (hne : 1 - y ≠ 0) (hne1 : aG ≠ 0) (eaG : aG = y * (1 - y)) :
    deriv (fun y ↦ log (y ^ 2 / (1 - y))) y = (2 - y) / aG := by
  subst eaG
  have hder : HasDerivAt (fun y ↦ log (y ^ 2 / (1 - y))) _ y :=
    (((hasDerivAt_id' _).fun_pow 2).fun_div ((hasDerivAt_id' _).const_sub 1) hne).log (by positivity)
  rw [hder.deriv]
  field_simp
  ring

/-- The formulas for the adiabatic exponent and the adiabatic gradient satisfy 1/GamG = 1 + aG/2 − (1 + aG·PhiG/2)·gradG. -/
theorem inverse_adiabatic_exponent_from_gradient (y uu PhiG aG GamG gradG : ℝ) (hy : 0 < y) (huu : 0 < uu)
    (hne : 3 + aG * ((PhiG - 1) ^ 2 + 3 / 2) ≠ 0) (hne1 : 5 + aG * PhiG ^ 2 ≠ 0)
    (hne2 : GamG ≠ 0) (ePhiG : PhiG = 5 / 2 + uu) (eaG : aG = y * (1 - y))
    (eGamG : GamG = (5 + aG * PhiG ^ 2) / (3 + aG * ((PhiG - 1) ^ 2 + 3 / 2)))
    (egradG : gradG = (2 + aG * PhiG) / (5 + aG * PhiG ^ 2)) :
    1 / GamG = 1 + aG / 2 - (1 + aG * PhiG / 2) * gradG := by
  subst egradG eGamG eaG ePhiG
  grind

/-- The formula for the adiabatic exponent equals the ratio of the heat capacities, cPG/cVG, divided by 1 + aG/2. -/
theorem adiabatic_exponent_from_heat_capacity_ratio (y uu PhiG aG GamG cPG cVG : ℝ) (hy : 0 < y) (huu : 0 < uu)
    (hne : 3 + aG * ((PhiG - 1) ^ 2 + 3 / 2) ≠ 0) (hne1 : 2 - y ≠ 0) (hne2 : 1 + aG / 2 ≠ 0)
    (hne3 : cVG ≠ 0) (ePhiG : PhiG = 5 / 2 + uu) (eaG : aG = y * (1 - y))
    (eGamG : GamG = (5 + aG * PhiG ^ 2) / (3 + aG * ((PhiG - 1) ^ 2 + 3 / 2)))
    (ecPG : cPG = (1 + y) * (5 + aG * PhiG ^ 2) / 2)
    (ecVG : cVG = 3 / 2 * (1 + y) + (3 / 2 + uu) ^ 2 * aG / (2 - y)) :
    GamG = cPG / cVG / (1 + aG / 2) := by
  subst ecVG ecPG eGamG eaG ePhiG
  grind

/-- The formulas for the heat capacities at constant pressure and at constant volume differ by mayerG = (1 + y)(2 + aG·PhiG)²/[2(2 + aG)]. -/
theorem heat_capacity_difference_eq_mayer_term (y uu PhiG aG cPG cVG mayerG : ℝ) (hy : 0 < y) (huu : 0 < uu) (hne : 2 - y ≠ 0)
    (hne1 : 2 * (2 + aG) ≠ 0) (ePhiG : PhiG = 5 / 2 + uu) (eaG : aG = y * (1 - y))
    (ecPG : cPG = (1 + y) * (5 + aG * PhiG ^ 2) / 2)
    (ecVG : cVG = 3 / 2 * (1 + y) + (3 / 2 + uu) ^ 2 * aG / (2 - y))
    (emayerG : mayerG = (1 + y) * (2 + aG * PhiG) ^ 2 / (2 * (2 + aG))) :
    cPG - cVG = mayerG := by
  subst emayerG ecVG ecPG eaG ePhiG
  grind

/-- The product of PhiG and the adiabatic gradient, minus 1, equals 2·uu/(5 + aG·PhiG²). -/
theorem enthalpy_factor_mul_gradient_sub_one (y uu PhiG aG gradG : ℝ) (hy : 0 < y) (huu : 0 < uu) (hne : 5 + aG * PhiG ^ 2 ≠ 0)
    (ePhiG : PhiG = 5 / 2 + uu) (eaG : aG = y * (1 - y))
    (egradG : gradG = (2 + aG * PhiG) / (5 + aG * PhiG ^ 2)) :
    PhiG * gradG - 1 = 2 * uu / (5 + aG * PhiG ^ 2) := by
  subst egradG eaG ePhiG
  grind

/-- The expression aG(1 + y)(PhiG·gradG − 1)/2 for the change of the degree of ionisation with ln P along an adiabat equals slopeG = aG(1 + y)·uu/(5 + aG·PhiG²). -/
theorem adiabatic_ionisation_slope_closed_form (y uu PhiG aG gradG slopeG : ℝ) (hy : 0 < y) (huu : 0 < uu) (hne : 5 + aG * PhiG ^ 2 ≠ 0)
    (ePhiG : PhiG = 5 / 2 + uu) (eaG : aG = y * (1 - y))
    (egradG : gradG = (2 + aG * PhiG) / (5 + aG * PhiG ^ 2))
    (eslopeG : slopeG = aG * (1 + y) * uu / (5 + aG * PhiG ^ 2)) :
    aG * (1 + y) * (PhiG * gradG - 1) / 2 = slopeG := by
  subst eslopeG egradG eaG ePhiG
  grind

/-- For positive aa and Ph, the adiabatic gradient (2 + aa·Ph)/(5 + aa·Ph²) has the derivative −aa(aa·Ph² + 4·Ph − 5)/(5 + aa·Ph²)² with respect to Ph at fixed aa. -/
theorem deriv_adiabatic_gradient_wrt_enthalpy_factor (aa Ph : ℝ) (haa : 0 < aa) (hPh : 0 < Ph) :
    deriv (fun Ph ↦ (2 + aa * Ph) / (5 + aa * Ph ^ 2)) Ph = (-aa) * (aa * Ph ^ 2 + 4 * Ph - 5) / (5 + aa * Ph ^ 2) ^ 2 := by
  have hder : HasDerivAt (fun Ph ↦ (2 + aa * Ph) / (5 + aa * Ph ^ 2)) _ Ph :=
    (((hasDerivAt_id' _).const_mul aa).const_add 2).fun_div ((((hasDerivAt_id' _).fun_pow 2).const_mul aa).const_add 5) (by positivity)
  rw [hder.deriv]
  ring

end HeatCapacitiesAndAdiabaticGradientOf
